import Mathlib

/-!
# Peak voltage of a trench floor charged by a pulsed plasma

A pulsed plasma charges the insulating floor of a trench. The floor is a capacitor with constant capacitance C per unit area, and its voltage is counted from the relaxed state. In each on-time t1 a constant current density J charges the floor. In each off-time t2 charge leaks away at a rate proportional to the voltage, with relaxation time T.

Vp is the voltage at the end of the on-time in the periodic state if the floor leaks in the off-time only. VL is the corresponding voltage if it leaks in both phases with the same T, and Von is the voltage during the on-time with this leak. The time since the start of a phase is t, and u is the voltage at that start. x and y are phase durations divided by T.
-/

open Real

namespace PeakVoltageOfATrenchFloor

/-- In the off-time, the voltage u·exp(−t/T) has the time derivative −u·exp(−t/T)/T, which is minus the voltage divided by T. -/
theorem off_time_voltage_decay_rate (T t u : ℝ) (hT : 0 < T) (ht : 0 < t) (hu : 0 < u) :
    deriv (fun t ↦ u * exp ((-t) / T)) t = (-u) * exp ((-t) / T) / T := by
  have hder : HasDerivAt (fun t ↦ u * exp ((-t) / T)) _ t :=
    ((hasDerivAt_id' _).fun_neg.div_const T).exp.const_mul u
  rw [hder.deriv]
  ring

/-- If the floor starts at the voltage Vp, decays for one off-time and then rises by J·t1/C in the next on-time, it is at Vp again. -/
theorem peak_voltage_repeats_after_one_cycle (J C T t1 t2 Vp : ℝ) (hJ : 0 < J) (hC : 0 < C) (hT : 0 < T) (ht1 : 0 < t1) (ht2 : 0 < t2)
    (hne : 1 - exp ((-t2) / T) ≠ 0) (eVp : Vp = J * t1 / C / (1 - exp ((-t2) / T))) :
    Vp * exp ((-t2) / T) + J * t1 / C = Vp := by
  subst eVp
  grind

/-- The peak voltage Vp is the product of J·T/C, the ratio t1/t2 and the factor x/(1 − exp(−x)) with x = t2/T. -/
theorem peak_voltage_from_time_ratio (J C T t1 t2 Vp : ℝ) (hJ : 0 < J) (hC : 0 < C) (hT : 0 < T) (ht1 : 0 < t1) (ht2 : 0 < t2)
    (hne : 1 - exp ((-t2) / T) ≠ 0) (eVp : Vp = J * t1 / C / (1 - exp ((-t2) / T))) :
    Vp = J * T / C * (t1 / t2) * (t2 / T) / (1 - exp ((-t2) / T)) := by
  subst eVp
  field_simp

/-- The factor x/(1 − exp(−x)), where x is the off-time divided by T, has the derivative (1 − (1 + x)·exp(−x))/(1 − exp(−x))² with respect to x. -/
theorem deriv_off_time_factor (x : ℝ) (hx : 0 < x) (hne : 1 - exp (-x) ≠ 0) (hne1 : (1 - exp (-x)) ^ 2 ≠ 0) :
    deriv (fun x ↦ x / (1 - exp (-x))) x = (1 - (1 + x) * exp (-x)) / (1 - exp (-x)) ^ 2 := by
  have hder : HasDerivAt (fun x ↦ x / (1 - exp (-x))) _ x :=
    (hasDerivAt_id' _).fun_div ((hasDerivAt_id' _).fun_neg.exp.const_sub 1) hne
  rw [hder.deriv]
  ring

/-- With a leak during the on-time, the voltage Von = J·T/C + (u − J·T/C)·exp(−t/T) changes at the rate J/C − Von/T. -/
theorem on_time_voltage_rate_with_leak (J C T t u Von : ℝ) (hJ : 0 < J) (hC : 0 < C) (hT : 0 < T) (ht : 0 < t) (hu : 0 < u)
    (eVon : Von = J * T / C + (u - J * T / C) * exp ((-t) / T)) :
    deriv (fun t ↦ J * T / C + (u - J * T / C) * exp ((-t) / T)) t = J / C - Von / T := by
  subst eVon
  have hder : HasDerivAt (fun t ↦ J * T / C + (u - J * T / C) * exp ((-t) / T)) _ t :=
    (((hasDerivAt_id' _).fun_neg.div_const T).exp.const_mul (u - J * T / C)).const_add (J * T / C)
  rw [hder.deriv]
  field_simp
  ring

/-- The ratio VL/Vp of the peak voltages with and without a leak during the on-time is expressed by t1/T and t2/T alone, so that J and C cancel. -/
theorem peak_voltage_ratio_with_and_without_on_time_leak (J C T t1 t2 VL Vp : ℝ) (hJ : 0 < J) (hC : 0 < C) (hT : 0 < T) (ht1 : 0 < t1)
    (ht2 : 0 < t2) (hne : 1 - exp ((-(t1 + t2)) / T) ≠ 0) (hne1 : 1 - exp ((-t2) / T) ≠ 0)
    (hne2 : Vp ≠ 0)
    (eVL : VL = J * T / C * (1 - exp ((-t1) / T)) / (1 - exp ((-(t1 + t2)) / T)))
    (eVp : Vp = J * t1 / C / (1 - exp ((-t2) / T))) :
    VL / Vp = (1 - exp ((-t1) / T)) / (t1 / T) * (1 - exp ((-t2) / T)) / (1 - exp ((-(t1 + t2)) / T)) := by
  subst eVp eVL
  field_simp

/-- With x = t1/T and y = t2/T, the reciprocal of the factor (1 − exp(−y))/(1 − exp(−x − y)) in VL/Vp equals 1 + (1 − exp(−x))/(exp(y) − 1). -/
theorem reciprocal_of_second_ratio_factor (x y : ℝ) (hx : 0 < x) (hy : 0 < y) (hne : 1 - exp (-y) ≠ 0) (hne1 : exp y - 1 ≠ 0) :
    (1 - exp ((-x) - y)) / (1 - exp (-y)) = 1 + (1 - exp (-x)) / (exp y - 1) := by
  simp only [Real.exp_add, Real.exp_sub, Real.exp_neg]
  field_simp
  ring

end PeakVoltageOfATrenchFloor
